import Mathlib

/-!
# Film and interlayer–channel voltages of a ferroelectric gate stack at zero bias

A gate electrode, a uniformly polarised ferroelectric film, an interlayer and a grounded channel form a one-dimensional stack without leakage and without free charge in the film, the interlayer or at their interfaces. The gate voltage, measured from the flat-band voltage of the same stack with zero polarisation, is zero. p is the switching polarisation present in the film in this state, not the remanent value. cf is the film's linear background capacitance per area, its absolute permittivity divided by its thickness. ci is the capacitance per area of interlayer and channel together, taken as the ratio of total charge to total voltage at the operating point. The electric displacement in this state is p·ci/(cf + ci).
-/

open Real

namespace FilmAndInterlayerChannelVoltagesOf

/-- With the displacement p·ci/(cf + ci), the voltage across the ferroelectric film, (polarisation − displacement)/cf in magnitude, equals p/(cf·(1 + ci/cf)). -/
theorem film_voltage_magnitude_at_zero_bias (p cf ci : ℝ) (hp : 0 < p) (hcf : 0 < cf) (hci : 0 < ci) :
    (p - p * ci / (cf + ci)) / cf = p / (cf * (1 + ci / cf)) := by
  field_simp
  ring

/-- With the displacement p·ci/(cf + ci), the voltage across interlayer and channel together, displacement/ci, equals p/(cf·(1 + ci/cf)). -/
theorem interlayer_channel_voltage_at_zero_bias (p cf ci : ℝ) (hp : 0 < p) (hcf : 0 < cf) (hci : 0 < ci) :
    p * ci / (cf + ci) / ci = p / (cf * (1 + ci / cf)) := by
  field_simp

end FilmAndInterlayerChannelVoltagesOf
